import Mathlib

/-!
# Field in the gap of a filament closing through a series resistor

A filament in an HfO₂ cell is separated from the electrode by a gap of width g. The gap is ohmic, with resistance R = R₀·exp(g/d), where the prefactor R₀ and the tunnelling length d are constants. All other resistance lies in a series resistor Rₛ. The total voltage V and the temperature are fixed, there is no capacitance, and the field in the gap is uniform. With x = g/d, this field is E = V·R/((R + Rₛ)·d·x). The resistor's share of the voltage is p = Rₛ/(R + Rₛ).

In the theorems, x is the gap width in units of d, a is R₀, b is Rₛ, w is V, ell is d, and u is x − 1. Thus a * exp x is R. All variables are positive, and each derivative holds the other variables fixed.
-/

open Real

namespace FieldInTheGapOfA

/-- The derivative of ln E with respect to the reduced gap width x is p − 1/x, where p is the resistor's share of the voltage. -/
theorem log_field_deriv_gap_eq_share_sub_inv_gap (x a b w ell : ℝ) (hx : 0 < x) (ha : 0 < a) (hb : 0 < b) (hw : 0 < w) (hell : 0 < ell) :
    deriv (fun x ↦ log (w * a * exp x / ((a * exp x + b) * ell * x))) x = b / (a * exp x + b) - 1 / x := by
  have hder : HasDerivAt (fun x ↦ log (w * a * exp x / ((a * exp x + b) * ell * x))) _ x :=
    (((hasDerivAt_id' _).exp.const_mul (w * a)).fun_div (((((hasDerivAt_id' _).exp.const_mul a).add_const b).mul_const ell).fun_mul (hasDerivAt_id' _)) (by positivity)).log (by positivity)
  rw [hder.deriv]
  field_simp
  ring

/-- At fixed gap width, the logarithmic sensitivity of the field to the series resistance, Rₛ·∂(ln E)/∂Rₛ, equals −p. -/
theorem field_exponent_series_resistance_eq_neg_share (x a b w ell : ℝ) (hx : 0 < x) (ha : 0 < a) (hb : 0 < b) (hw : 0 < w) (hell : 0 < ell) :
    b * deriv (fun b ↦ log (w * a * exp x / ((a * exp x + b) * ell * x))) b = (-b) / (a * exp x + b) := by
  have hder : HasDerivAt (fun b ↦ log (w * a * exp x / ((a * exp x + b) * ell * x))) _ b :=
    ((hasDerivAt_const _ (w * a * exp x)).fun_div ((((hasDerivAt_id' _).const_add (a * exp x)).mul_const ell).mul_const x) (by positivity)).log (by positivity)
  rw [hder.deriv]
  field_simp
  ring

/-- At fixed gap width, the logarithmic sensitivity of the field to the prefactor of the gap resistance, R₀·∂(ln E)/∂R₀, equals p. -/
theorem field_exponent_prefactor_eq_share (x a b w ell : ℝ) (hx : 0 < x) (ha : 0 < a) (hb : 0 < b) (hw : 0 < w) (hell : 0 < ell) :
    a * deriv (fun a ↦ log (w * a * exp x / ((a * exp x + b) * ell * x))) a = b / (a * exp x + b) := by
  have hder : HasDerivAt (fun a ↦ log (w * a * exp x / ((a * exp x + b) * ell * x))) _ a :=
    ((((hasDerivAt_id' _).const_mul w).mul_const (exp x)).fun_div (((((hasDerivAt_id' _).mul_const (exp x)).add_const b).mul_const ell).mul_const x) (by positivity)).log (by positivity)
  rw [hder.deriv]
  field_simp
  ring

/-- The derivative of the field with respect to the reduced gap width x is −V·R·(R − Rₛ·(x − 1))/(d·x²·(R + Rₛ)²). -/
theorem field_deriv_gap_closed_form (x a b w ell : ℝ) (hx : 0 < x) (ha : 0 < a) (hb : 0 < b) (hw : 0 < w) (hell : 0 < ell) :
    deriv (fun x ↦ w * a * exp x / ((a * exp x + b) * ell * x)) x = (-w) * a * exp x * (a * exp x - b * (x - 1)) / (ell * x ^ 2 * (a * exp x + b) ^ 2) := by
  have hder : HasDerivAt (fun x ↦ w * a * exp x / ((a * exp x + b) * ell * x)) _ x :=
    ((hasDerivAt_id' _).exp.const_mul (w * a)).fun_div (((((hasDerivAt_id' _).exp.const_mul a).add_const b).mul_const ell).fun_mul (hasDerivAt_id' _)) (by positivity)
  rw [hder.deriv]
  field_simp
  ring

/-- At a reduced gap width x = 1 + u where Rₛ = R/u, which is the condition R = Rₛ·(x − 1) for a stationary field, the field equals V·u/(d·(1 + u)²), that is, (V/d)·(x − 1)/x². -/
theorem field_value_at_stationary_gap (u a w ell : ℝ) (hu : 0 < u) (ha : 0 < a) (hw : 0 < w) (hell : 0 < ell) :
    w * a * exp (1 + u) / ((a * exp (1 + u) + a * exp (1 + u) / u) * ell * (1 + u)) = w * u / (ell * (1 + u) ^ 2) := by
  field_simp
  ring

end FieldInTheGapOfA
